import Mathlib

/-!
# Capillary pull-down of a clamped elastic sheet

A uniform, initially flat elastic sheet of free length L and thickness t is clamped at both ends above a rigid surface, with undeflected gap g. Liquid fills the gap and the top is dry. Slopes are small, the axial force is zero and only bending is considered. Under a uniform downward load q per unit area, the downward deflection at distance x from one clamp is q·x²(L − x)²/(2·Ep·t³), where Ep is the ratio of bending stress to bending strain. The liquid has surface tension st, and ct is the cosine of its contact angle on both faces. At centre deflection y the capillary suction is taken as 2·st·ct/(g − y), uniform over the sheet. The stiffness kst = 32·Ep·t³/L⁴ is the load per unit area per unit centre deflection, and lam = st·ct·L⁴/(4·Ep·t³·g²) is the dimensionless capillary load.
-/

open Real

namespace CapillaryPullDownOfAClamped

/-- The deflection of the uniformly loaded sheet is zero at the clamp x = 0. -/
theorem deflection_zero_at_first_clamp (L t Ep q : ℝ) (hL : 0 < L) (ht : 0 < t) (hEp : 0 < Ep) (hq : 0 < q) :
    q * 0 ^ 2 * (L - 0) ^ 2 / (2 * Ep * t ^ 3) = 0 := by
  ring

/-- The deflection of the uniformly loaded sheet is zero at the clamp x = L. -/
theorem deflection_zero_at_second_clamp (L t Ep q : ℝ) (hL : 0 < L) (ht : 0 < t) (hEp : 0 < Ep) (hq : 0 < q) :
    q * L ^ 2 * (L - L) ^ 2 / (2 * Ep * t ^ 3) = 0 := by
  ring

/-- The derivative of the deflection with respect to x is zero at the clamp x = 0. -/
theorem slope_zero_at_first_clamp (L t Ep q : ℝ) (hL : 0 < L) (ht : 0 < t) (hEp : 0 < Ep) (hq : 0 < q) :
    deriv (fun x ↦ q * x ^ 2 * (L - x) ^ 2 / (2 * Ep * t ^ 3)) 0 = 0 := by
  have hder : HasDerivAt (fun x ↦ q * x ^ 2 * (L - x) ^ 2 / (2 * Ep * t ^ 3)) _ 0 :=
    ((((hasDerivAt_id' _).fun_pow 2).const_mul q).fun_mul (((hasDerivAt_id' _).const_sub L).fun_pow 2)).div_const (2 * Ep * t ^ 3)
  rw [hder.deriv]
  ring

/-- The derivative of the deflection with respect to x is zero at the clamp x = L. -/
theorem slope_zero_at_second_clamp (L t Ep q : ℝ) (hL : 0 < L) (ht : 0 < t) (hEp : 0 < Ep) (hq : 0 < q) :
    deriv (fun x ↦ q * x ^ 2 * (L - x) ^ 2 / (2 * Ep * t ^ 3)) L = 0 := by
  have hder : HasDerivAt (fun x ↦ q * x ^ 2 * (L - x) ^ 2 / (2 * Ep * t ^ 3)) _ L :=
    ((((hasDerivAt_id' _).fun_pow 2).const_mul q).fun_mul (((hasDerivAt_id' _).const_sub L).fun_pow 2)).div_const (2 * Ep * t ^ 3)
  rw [hder.deriv]
  ring

/-- At the centre x = L/2, the deflection formula gives q·L⁴/(32·Ep·t³). -/
theorem centre_deflection_under_uniform_load (L t Ep q : ℝ) (hL : 0 < L) (ht : 0 < t) (hEp : 0 < Ep) (hq : 0 < q) :
    q * (L / 2) ^ 2 * (L - L / 2) ^ 2 / (2 * Ep * t ^ 3) = q * L ^ 4 / (32 * Ep * t ^ 3) := by
  ring

/-- The net downward load at centre deflection y, capillary suction minus elastic resistance, equals kst/(g − y) times the difference (y − g/2)² − (g²/4)(1 − lam). -/
theorem net_load_completed_square (L t g Ep st ct y kst lam : ℝ) (hL : 0 < L) (ht : 0 < t) (hg : 0 < g) (hEp : 0 < Ep)
    (hst : 0 < st) (hct : 0 < ct) (hy : 0 < y) (hne : g - y ≠ 0)
    (ekst : kst = 32 * Ep * t ^ 3 / L ^ 4)
    (elam : lam = st * ct * L ^ 4 / (4 * Ep * t ^ 3 * g ^ 2)) :
    2 * st * ct / (g - y) - kst * y = kst / (g - y) * ((y - g / 2) ^ 2 - g ^ 2 / 4 * (1 - lam)) := by
  subst elam ekst
  field_simp
  ring

/-- L⁴ times the ratio of elastic resistance to capillary suction, both taken at a centre deflection of g/2, equals 4·Ep·t³·g²/(st·ct). -/
theorem length_fourth_power_for_balance_at_half_gap (L t g Ep q st ct : ℝ) (hL : 0 < L) (ht : 0 < t) (hg : 0 < g) (hEp : 0 < Ep) (hq : 0 < q)
    (hst : 0 < st) (hct : 0 < ct)
    (hne : 2 * st * ct * (q * (L / 2) ^ 2 * (L - L / 2) ^ 2 / (2 * Ep * t ^ 3)) ≠ 0) :
    g / 2 * (g - g / 2) * L ^ 4 * q / (2 * st * ct * (q * (L / 2) ^ 2 * (L - L / 2) ^ 2 / (2 * Ep * t ^ 3))) = 4 * Ep * t ^ 3 * g ^ 2 / (st * ct) := by
  field_simp
  ring

/-- L⁴ times the ratio of the elastic resistance at centre deflection g to the capillary suction of the undeflected gap equals 16·Ep·t³·g²/(st·ct). -/
theorem length_fourth_power_for_contact_at_initial_suction (L t g Ep q st ct : ℝ) (hL : 0 < L) (ht : 0 < t) (hg : 0 < g) (hEp : 0 < Ep) (hq : 0 < q)
    (hst : 0 < st) (hct : 0 < ct)
    (hne : 2 * st * ct / g * (q * (L / 2) ^ 2 * (L - L / 2) ^ 2 / (2 * Ep * t ^ 3)) ≠ 0) :
    g * L ^ 4 * q / (2 * st * ct / g * (q * (L / 2) ^ 2 * (L - L / 2) ^ 2 / (2 * Ep * t ^ 3))) = 16 * Ep * t ^ 3 * g ^ 2 / (st * ct) := by
  field_simp
  ring

end CapillaryPullDownOfAClamped
